import Mathlib

/-!
# Series coefficients of the asymmetric Rabi model at energy parameters x = 1 + ε and x = 3/2

A flux qubit coupled to an undamped LC resonator has the Hamiltonian H = a†a + gσz(a+a†) + Δσx + εσz, in units of the resonator quantum ħω. Energies are written E = x−g². In the Bargmann representation (a† → z), the σz = −1 component of a solution is expanded as exp(−gz) ΣKₙ(z+g)ⁿ. The resulting recurrence is taken as given: nKₙ = fₙ₋₁Kₙ₋₁ − Kₙ₋₂, with K₀ = 1, K₋₁ = 0 and fₙ = 2g + [n−x−ε+Δ²/(x−ε−n)]/(2g). The theorems evaluate K₁ = f₀ and K₂ = (f₁f₀−1)/2.

In the theorems, g and gp both denote the coupling g; D and t both denote Δ, half the tunnel splitting; eb is the bias ε, half the energy difference that the flux puts between the qubit's two current states.
-/

open Real

namespace SeriesCoefficientsOfTheAsymmetricRabi

/-- For positive coupling g and positive Δ, the coefficient K₁ = f₀ at x = 1 + ε equals (4g² + Δ² − 1 − 2ε)/(2g). -/
theorem first_coefficient_at_x_eq_one_add_bias (g D eb : ℝ) (hg : 0 < g) (hD : 0 < D) (hne : 1 + eb - eb ≠ 0) :
    2 * g + (0 - (1 + eb) - eb + D ^ 2 / (1 + eb - eb)) / (2 * g) = (4 * g ^ 2 + D ^ 2 - 1 - 2 * eb) / (2 * g) := by
  field_simp
  ring

/-- For positive coupling g and positive Δ, the coefficient K₂ = (f₁f₀ − 1)/2 at x = 3/2 and bias ε = −1/2 equals (4g² + Δ² − 2)(4g² + Δ²/2)/(8g²). -/
theorem second_coefficient_factorises_at_bias_neg_half (g D : ℝ) (hg : 0 < g) (hD : 0 < D) :
    ((2 * g + (1 - 3 / 2 - (-1) / 2 + D ^ 2 / (3 / 2 - (-1) / 2 - 1)) / (2 * g)) * (2 * g + (0 - 3 / 2 - (-1) / 2 + D ^ 2 / (3 / 2 - (-1) / 2)) / (2 * g)) - 1) / 2 = (4 * g ^ 2 + D ^ 2 - 2) * (4 * g ^ 2 + D ^ 2 / 2) / (8 * g ^ 2) := by
  field_simp
  ring

/-- For positive Δ and nonzero coupling g = √(2 − Δ²)/2, which lies on the ellipse 4g² + Δ² = 2, the coefficient K₁ = f₀ at x = 3/2 and bias ε = −1/2 equals g. -/
theorem first_coefficient_eq_coupling_on_ellipse (t gp : ℝ) (ht : 0 < t) (hne : 2 * gp ≠ 0) (egp : gp = √(2 - t ^ 2) / 2) :
    2 * gp + (0 - 3 / 2 - (-1) / 2 + t ^ 2 / (3 / 2 - (-1) / 2)) / (2 * gp) = gp := by
  subst egp
  grind

end SeriesCoefficientsOfTheAsymmetricRabi
